import Mathlib

/-!
# Many-body increments and overlapping fragments for three and four monomers

A cluster consists of monomers, such as water molecules, at fixed positions and labelled 1, 2, 3, 4. Each subset of monomers has an energy that depends on that subset alone. These energies are arbitrary real numbers: s1, s2, s3, s4 for the monomers, s12, s13, s14, s23, s24, s34 for the dimers, and s123, s234 for the trimers, the digits naming the monomers included.

The hypotheses define the many-body increments. The pair interactions are d12, d13, d14, d23, d24, d34, for example d12 = s12 − s1 − s2. The non-additive three-body energies are d123 and d234, for example d123 = s123 − s12 − s13 − s23 + s1 + s2 + s3. A monomer's increment is its own energy. The generalised many-body expansion estimates the cluster energy by inclusion–exclusion over the energies of overlapping fragments and their intersections, the empty set having zero energy.
-/

open Real

namespace ManyBodyIncrementsAndOverlappingFragments

/-- The three monomer energies, the three pair interactions and the three-body increment add up to the energy of the trimer. -/
theorem trimer_energy_eq_sum_of_increments (s1 s2 s3 s12 s13 s23 s123 d12 d123 d13 d23 : ℝ) (ed12 : d12 = s12 - s1 - s2)
    (ed123 : d123 = s123 - s12 - s13 - s23 + s1 + s2 + s3) (ed13 : d13 = s13 - s1 - s3)
    (ed23 : d23 = s23 - s2 - s3) :
    s1 + s2 + s3 + d12 + d13 + d23 + d123 = s123 := by
  subst ed23 ed13 ed123 ed12
  ring

/-- For the fragments {1,2,3}, {2,3,4} and {1,4}, the sum of the fragment energies minus the energies of their intersections {2,3}, {1} and {4} equals the sum of the increments of all sets lying within a fragment, each counted once. These are the four monomer energies, the six pair interactions and the three-body increments d123 and d234. -/
theorem overlapping_fragments_count_covered_increments_once (s1 s2 s3 s4 s12 s13 s14 s23 s24 s34 s123 s234 d12 d123 d13 d14 d23 d234 d24 d34 : ℝ)
    (ed12 : d12 = s12 - s1 - s2) (ed123 : d123 = s123 - s12 - s13 - s23 + s1 + s2 + s3)
    (ed13 : d13 = s13 - s1 - s3) (ed14 : d14 = s14 - s1 - s4) (ed23 : d23 = s23 - s2 - s3)
    (ed234 : d234 = s234 - s23 - s24 - s34 + s2 + s3 + s4) (ed24 : d24 = s24 - s2 - s4)
    (ed34 : d34 = s34 - s3 - s4) :
    s1 + s2 + s3 + s4 + d12 + d13 + d14 + d23 + d24 + d34 + d123 + d234 = s123 + s234 + s14 - s23 - s1 - s4 := by
  subst ed34 ed24 ed234 ed23 ed14 ed13 ed123 ed12
  ring

/-- For four monomers, the sum of the monomer energies and all six pair interactions equals the sum of the six dimer energies minus twice the sum of the monomer energies. -/
theorem two_body_expansion_of_four_monomers (s1 s2 s3 s4 s12 s13 s14 s23 s24 s34 d12 d13 d14 d23 d24 d34 : ℝ)
    (ed12 : d12 = s12 - s1 - s2) (ed13 : d13 = s13 - s1 - s3) (ed14 : d14 = s14 - s1 - s4)
    (ed23 : d23 = s23 - s2 - s3) (ed24 : d24 = s24 - s2 - s4) (ed34 : d34 = s34 - s3 - s4) :
    s1 + s2 + s3 + s4 + d12 + d13 + d14 + d23 + d24 + d34 = s12 + s13 + s14 + s23 + s24 + s34 - 2 * (s1 + s2 + s3 + s4) := by
  subst ed34 ed24 ed23 ed14 ed13 ed12
  ring

end ManyBodyIncrementsAndOverlappingFragments
